import Mathlib

/-!
# Scaled cooling rate and relaxation rate of a steadily cooled glass

A glass is cooled at a constant rate q. Its equilibrium relaxation time at temperature T is τₑ(T) = τ₀ exp(H/(RT)), with constant τ₀, molar activation enthalpy H and gas constant R. The reference temperature T_q is defined by q τₑ(T_q) = R T_q²/H.

The symbol ep is the dimensionless parameter ε = R T_q/H. With it, the dimensionless cooling rate is qRτ₀/H = ε² exp(−1/ε). The symbol th is the scaled temperature θ, defined by T = T_q(1 + εθ). The equilibrium relaxation rate at T, relative to its value at T_q, is then τₑ(T_q)/τₑ(T) = exp(θ/(1 + εθ)).

The theorems compute two derivatives with respect to ε, the second at fixed θ. They are calculus steps in finding how the frozen fictive temperature of the glass depends on the cooling rate.
-/

open Real

namespace ScaledCoolingRateAndRelaxationRate

/-- For ε > 0, the logarithm of the dimensionless cooling rate ε² exp(−1/ε) has the derivative (1 + 2ε)/ε² with respect to ε. -/
theorem deriv_log_scaled_cooling_rate (ep : ℝ) (hep : 0 < ep) :
    deriv (fun ep ↦ log (ep ^ 2 * exp ((-1) / ep))) ep = (1 + 2 * ep) / ep ^ 2 := by
  have hder : HasDerivAt (fun ep ↦ log (ep ^ 2 * exp ((-1) / ep))) _ ep :=
    (((hasDerivAt_id' _).fun_pow 2).fun_mul ((hasDerivAt_const _ (-1)).fun_div (hasDerivAt_id' _) (by positivity)).exp).log (by positivity)
  rw [hder.deriv]
  field_simp
  ring

/-- At a fixed scaled temperature θ > 0, the derivative of the relative equilibrium relaxation rate exp(θ/(1 + εθ)) with respect to ε, taken at ε = 0, is −θ² exp(θ). -/
theorem deriv_relative_relaxation_rate_at_eps_zero (th : ℝ) (hth : 0 < th) (hne : 1 + 0 * th ≠ 0) :
    deriv (fun ep ↦ exp (th / (1 + ep * th))) 0 = (-th ^ 2) * exp th := by
  have hder : HasDerivAt (fun ep ↦ exp (th / (1 + ep * th))) _ 0 :=
    ((hasDerivAt_const _ th).fun_div (((hasDerivAt_id' _).mul_const th).const_add 1) (by positivity)).exp
  rw [hder.deriv]
  ring

end ScaledCoolingRateAndRelaxationRate
